import Mathlib

/-!
# GaAs growth rate versus hydride pressure in a two-site model of competitive adsorption

GaAs grows on two equivalent neighbouring sites. Each is empty or holds one gallium-bearing M or one arsenic-bearing V, exchanging with the gas independently; an MV pair reacts with rate constant k, emptying both sites. a and b are the metal-alkyl and hydride pressures times their adsorption equilibrium constants; dm and dv are the desorption rate constants of M and V.

The stationary growth rate per site, R, obeys R/k = ab/(Ssum² + w·BB), where Ssum = 1+a+b, lamM = dm/(dm+dv·b), lamV = dv/(dv+dm·a), BB = 1+a(2+a)·lamM+b(2+b)·lamV, w = k/(dv·lamM+dm·lamV). For slow reaction R/k becomes the site-blocking law r0 = ab/Ssum², with maximum r0max over b; xi = b/(1+a) and shape = r0/r0max.

For dm = dv: u = k/dm, eta = u/(1+u), AA = 1+a and w·BB = u·QQ; GG and hh are auxiliary functions in the slope ∂(R/k)/∂b.
-/

open Real

namespace GaasGrowthRateVersusHydridePressure

/-- Setting k = 0 in the two-site expression ab/(Ssum² + w·BB) for R/k gives the site-blocking law r0 = ab/(1+a+b)². -/
theorem two_site_formula_at_zero_k_is_site_blocking_law (a b dm dv r0 : ℝ) (ha : 0 < a) (hb : 0 < b) (hdm : 0 < dm) (hdv : 0 < dv)
    (hne : (1 + a + b) ^ 2 + 0 / (dv * (dm / (dm + dv * b)) + dm * (dv / (dv + dm * a))) * (1 + a * (2 + a) * (dm / (dm + dv * b)) + b * (2 + b) * (dv / (dv + dm * a))) ≠ 0)
    (er0 : r0 = a * b / (1 + a + b) ^ 2) :
    a * b / ((1 + a + b) ^ 2 + 0 / (dv * (dm / (dm + dv * b)) + dm * (dv / (dv + dm * a))) * (1 + a * (2 + a) * (dm / (dm + dv * b)) + b * (2 + b) * (dv / (dv + dm * a)))) = r0 := by
  subst er0
  ring

/-- At fixed a, the derivative of the site-blocking law ab/(1+a+b)² with respect to the reduced hydride pressure b is a(1+a−b)/(1+a+b)³. -/
theorem site_blocking_law_slope (a b : ℝ) (ha : 0 < a) (hb : 0 < b) :
    deriv (fun b ↦ a * b / (1 + a + b) ^ 2) b = a * (1 + a - b) / (1 + a + b) ^ 3 := by
  have hder : HasDerivAt (fun b ↦ a * b / (1 + a + b) ^ 2) _ b :=
    ((hasDerivAt_id' _).const_mul a).fun_div (((hasDerivAt_id' _).const_add (1 + a)).fun_pow 2) (by positivity)
  rw [hder.deriv]
  field_simp
  ring

/-- At the reduced hydride pressure b = 1+a, the site-blocking law takes the value r0max = a/(4(1+a)). -/
theorem site_blocking_law_value_at_b_eq_one_add_a (a r0max : ℝ) (ha : 0 < a) (er0max : r0max = a / (4 * (1 + a))) :
    a * (1 + a) / (1 + a + (1 + a)) ^ 2 = r0max := by
  subst er0max
  field_simp
  ring

/-- The site-blocking law r0 equals a/(1+a) times θ(1−θ), where θ = b/Ssum is the Langmuir coverage of V. -/
theorem site_blocking_law_in_terms_of_v_coverage (a b Ssum r0 : ℝ) (ha : 0 < a) (hb : 0 < b) (eSsum : Ssum = 1 + a + b)
    (er0 : r0 = a * b / (1 + a + b) ^ 2) :
    r0 = a / (1 + a) * (b / Ssum) * (1 - b / Ssum) := by
  subst er0 eSsum
  field_simp
  ring

/-- At b = xi·(1+a), the site-blocking law divided by r0max equals 4·xi/(1+xi)², whatever the reduced metal-alkyl pressure a > 0. -/
theorem scaled_site_blocking_law_independent_of_alkyl_pressure (a xi r0max shape : ℝ) (ha : 0 < a) (hxi : 0 < xi) (er0max : r0max = a / (4 * (1 + a)))
    (eshape : shape = 4 * xi / (1 + xi) ^ 2) :
    a * (xi * (1 + a)) / (1 + a + xi * (1 + a)) ^ 2 / r0max = shape := by
  subst eshape er0max
  field_simp

/-- For the scaled site-blocking law shape = 4·xi/(1+xi)², the shortfall 1 − shape equals (1−xi)²/(1+xi)². -/
theorem relative_shortfall_of_site_blocking_law (xi shape : ℝ) (hxi : 0 < xi) (eshape : shape = 4 * xi / (1 + xi) ^ 2) :
    1 - shape = (1 - xi) ^ 2 / (1 + xi) ^ 2 := by
  subst eshape
  field_simp
  ring

/-- At fixed a, the derivative of ab/((1+a)(1+b)) with respect to b is a/((1+a)(1+b)²). The expression differentiated is the slow-reaction probability that the pair of sites holds both M and V when the first site accepts only M and the second only V. -/
theorem noncompetitive_reactive_state_probability_slope (a b : ℝ) (ha : 0 < a) (hb : 0 < b) :
    deriv (fun b ↦ a * b / ((1 + a) * (1 + b))) b = a / ((1 + a) * (1 + b) ^ 2) := by
  have hder : HasDerivAt (fun b ↦ a * b / ((1 + a) * (1 + b))) _ b :=
    ((hasDerivAt_id' _).const_mul a).fun_div (((hasDerivAt_id' _).const_add 1).const_mul (1 + a)) (by positivity)
  rw [hder.deriv]
  field_simp
  ring

/-- For any positive desorption constants, the quantities Ssum² and BB in the denominator of the two-site growth rate satisfy Ssum²·(lamM+lamV) − BB = ((1+b)²+2ab)·lamM + ((1+a)²+2ab)·lamV − 1. -/
theorem rate_denominator_terms_identity (a b dm dv lamM lamV BB Ssum : ℝ) (ha : 0 < a) (hb : 0 < b) (hdm : 0 < dm) (hdv : 0 < dv)
    (elamM : lamM = dm / (dm + dv * b)) (elamV : lamV = dv / (dv + dm * a))
    (eBB : BB = 1 + a * (2 + a) * lamM + b * (2 + b) * lamV) (eSsum : Ssum = 1 + a + b) :
    Ssum ^ 2 * (lamM + lamV) - BB = ((1 + b) ^ 2 + 2 * a * b) * lamM + ((1 + a) ^ 2 + 2 * a * b) * lamV - 1 := by
  subst eSsum eBB elamV elamM
  ring

/-- For equal desorption constants, R/k = ab/((AA+b)² + u·QQ), with QQ = AA² + (2−AA)·b + b² − AA²/(1+AA+b) and a nonzero denominator, has the derivative a(1+u)·GG/((AA+b)² + u·QQ)² with respect to b at fixed a and u. Here GG = AA² − b² − eta·AA²·hh and hh = (1+AA+2b)/(1+AA+b)². -/
theorem growth_rate_slope_for_equal_desorption_constants (a b u AA eta hh GG QQ : ℝ) (ha : 0 < a) (hb : 0 < b) (hu : 0 < u)
    (hne : (1 + a + b) ^ 2 + u * ((1 + a) ^ 2 + (2 - (1 + a)) * b + b ^ 2 - (1 + a) ^ 2 / (1 + (1 + a) + b)) ≠ 0)
    (hne1 : ((AA + b) ^ 2 + u * QQ) ^ 2 ≠ 0) (eAA : AA = 1 + a) (eeta : eta = u / (1 + u))
    (ehh : hh = (1 + AA + 2 * b) / (1 + AA + b) ^ 2)
    (eGG : GG = AA ^ 2 - b ^ 2 - eta * AA ^ 2 * hh)
    (eQQ : QQ = AA ^ 2 + (2 - AA) * b + b ^ 2 - AA ^ 2 / (1 + AA + b)) :
    deriv (fun b ↦ a * b / ((1 + a + b) ^ 2 + u * ((1 + a) ^ 2 + (2 - (1 + a)) * b + b ^ 2 - (1 + a) ^ 2 / (1 + (1 + a) + b)))) b = a * (1 + u) * GG / ((AA + b) ^ 2 + u * QQ) ^ 2 := by
  subst eQQ eGG ehh eeta eAA
  have hder : HasDerivAt (fun b ↦ a * b / ((1 + a + b) ^ 2 + u * ((1 + a) ^ 2 + (2 - (1 + a)) * b + b ^ 2 - (1 + a) ^ 2 / (1 + (1 + a) + b)))) _ b :=
    ((hasDerivAt_id' _).const_mul a).fun_div ((((hasDerivAt_id' _).const_add (1 + a)).fun_pow 2).fun_add ((((((hasDerivAt_id' _).const_mul (2 - (1 + a))).const_add ((1 + a) ^ 2)).fun_add ((hasDerivAt_id' _).fun_pow 2)).fun_sub ((hasDerivAt_const _ ((1 + a) ^ 2)).fun_div ((hasDerivAt_id' _).const_add (1 + (1 + a))) (by positivity))).const_mul u)) hne
  rw [hder.deriv]
  field_simp
  ring

/-- At fixed a, the auxiliary function hh = (1+AA+2b)/(1+AA+b)² has the derivative −2b/(1+AA+b)³ with respect to the reduced hydride pressure b. -/
theorem auxiliary_function_hh_slope (a b AA : ℝ) (ha : 0 < a) (hb : 0 < b) (eAA : AA = 1 + a) :
    deriv (fun b ↦ (1 + (1 + a) + 2 * b) / (1 + (1 + a) + b) ^ 2) b = (-2) * b / (1 + AA + b) ^ 3 := by
  subst eAA
  have hder : HasDerivAt (fun b ↦ (1 + (1 + a) + 2 * b) / (1 + (1 + a) + b) ^ 2) _ b :=
    (((hasDerivAt_id' _).const_mul 2).const_add (1 + (1 + a))).fun_div (((hasDerivAt_id' _).const_add (1 + (1 + a))).fun_pow 2) (by positivity)
  rw [hder.deriv]
  field_simp
  ring

end GaasGrowthRateVersusHydridePressure
